import Mathlib

/-!
# Transconductance of a transistor with nonlinear source access

An n-channel transistor without gate current is operated quasi-statically at fixed terminal drain voltage. Its intrinsic transconductance is g and its intrinsic output conductance d, both per unit width. The source and drain access have differential resistances (slopes of voltage drop against current, times width) r1 and r2 at zero current; ep·a1 and ep·a2 are their increments.

The source access is modelled as an ohmic contact of resistance p in series with a uniform drift region of low-field resistance q. In that region the electron speed v at field magnitude E follows v = uE/(1 + uE/w), with low-field mobility u and limiting speed w. The electron density is fixed, so the current per unit width has a limit b. In source_access_differential_resistance, x is the current per unit width; in the theorems after it, x is that current divided by b.
-/

open Real

namespace TransconductanceOfATransistorWithNonlinear

/-- When the differential access resistances are r1 + ep·a1 and r2 + ep·a2, the derivative of the terminal transconductance with respect to ep at ep = 0 is −G₀((g + d)a1 + d·a2)/(1 + g·r1 + d(r1 + r2)). Here G₀ is the terminal transconductance at ep = 0. -/
theorem transconductance_first_order_in_access_resistances (g d r1 r2 a1 a2 : ℝ) (hg : 0 < g) (hd : 0 < d) (hr1 : 0 < r1) (hr2 : 0 < r2)
    (ha1 : 0 < a1) (ha2 : 0 < a2)
    (hne : 1 + g * (r1 + 0 * a1) + d * (r1 + 0 * a1 + r2 + 0 * a2) ≠ 0) :
    deriv (fun ep ↦ g / (1 + g * (r1 + ep * a1) + d * (r1 + ep * a1 + r2 + ep * a2))) 0 = (-g) / (1 + g * r1 + d * (r1 + r2)) * ((g + d) * a1 + d * a2) / (1 + g * r1 + d * (r1 + r2)) := by
  have hder : HasDerivAt (fun ep ↦ g / (1 + g * (r1 + ep * a1) + d * (r1 + ep * a1 + r2 + ep * a2))) _ 0 :=
    (hasDerivAt_const _ g).fun_div ((((((hasDerivAt_id' _).mul_const a1).const_add r1).const_mul g).const_add 1).fun_add ((((((hasDerivAt_id' _).mul_const a1).const_add r1).add_const r2).fun_add ((hasDerivAt_id' _).mul_const a2)).const_mul d)) (by positivity)
  rw [hder.deriv]
  field_simp
  ring

/-- The field v/(u(1 − v/w)), inserted into the velocity law, gives back the speed v. -/
theorem field_solves_saturating_velocity_law (v w u : ℝ) (hv : 0 < v) (hw : 0 < w) (hu : 0 < u)
    (hne : 1 + u * (v / (u * (1 - v / w))) / w ≠ 0) (hne1 : u * (1 - v / w) ≠ 0) :
    u * (v / (u * (1 - v / w))) / (1 + u * (v / (u * (1 - v / w))) / w) = v := by
  grind

/-- The source voltage drop p·x + q·x/(1 − x/b) has the derivative p + q/(1 − x/b)² with respect to the current x. -/
theorem source_access_differential_resistance (x b p q : ℝ) (hx : 0 < x) (hb : 0 < b) (hp : 0 < p) (hq : 0 < q) (hne : 1 - x / b ≠ 0)
    (hne1 : (1 - x / b) ^ 2 ≠ 0) :
    deriv (fun x ↦ p * x + q * x / (1 - x / b)) x = p + q / (1 - x / b) ^ 2 := by
  have hder : HasDerivAt (fun x ↦ p * x + q * x / (1 - x / b)) _ x :=
    ((hasDerivAt_id' _).const_mul p).fun_add (((hasDerivAt_id' _).const_mul q).fun_div (((hasDerivAt_id' _).div_const b).const_sub 1) hne)
  rw [hder.deriv]
  ring

/-- The increase of the drift region's differential resistance over its zero-current value, in units of q, is 2x plus the remainder x²(3 − 2x)/(1 − x)². -/
theorem differential_resistance_increment_split (x : ℝ) (hx : 0 < x) (hne : (1 - x) ^ 2 ≠ 0) :
    1 / (1 - x) ^ 2 - 1 = 2 * x + x ^ 2 * (3 - 2 * x) / (1 - x) ^ 2 := by
  grind

/-- For zero output conductance and fixed g, the derivative of the terminal transconductance with respect to x at x = 0 is −2q·G₀², where G₀ = g/(1 + g(p + q)) is the value for an ohmic source access. -/
theorem transconductance_slope_at_zero_current (g p q : ℝ) (hg : 0 < g) (hp : 0 < p) (hq : 0 < q)
    (hne : 1 + g * (p + q / (1 - 0) ^ 2) ≠ 0) (hne1 : (1 - 0) ^ 2 ≠ 0) :
    deriv (fun x ↦ g / (1 + g * (p + q / (1 - x) ^ 2))) 0 = (-2) * q * (g / (1 + g * (p + q))) ^ 2 := by
  have hder : HasDerivAt (fun x ↦ g / (1 + g * (p + q / (1 - x) ^ 2))) _ 0 :=
    (hasDerivAt_const _ g).fun_div (((((hasDerivAt_const _ q).fun_div (((hasDerivAt_id' _).const_sub 1).fun_pow 2) (by positivity)).const_add p).const_mul g).const_add 1) (by positivity)
  rw [hder.deriv]
  field_simp
  ring

end TransconductanceOfATransistorWithNonlinear
